import Mathlib

/-!
# Atom-balance ceiling on free fluorine in fluorocarbon–oxygen mixtures

A steady reactor is fed a fluorocarbon (a carbon, b fluorine atoms) and O₂ of mole fraction y (or yg). Solids supply no C, O or F and retain no carbon. Amounts are per inlet molecule. Free fluorine means F atoms leaving outside carbon-bearing species. If carbon leaves only as feed, CO or CO₂, with mo oxygen atoms per oxidised carbon, atom balances cap free fluorine at min[b(1−y), 2yb/(mo·a)]. This ceiling peaks at y = mo·a/(2+mo·a), with value 2b/(2+mo·a).

For more general outlets, n0, …, n7 are the amounts of surviving feed, CO, CO₂, COF₂, C₂F₆, CF₃, CF₂, CF. sumC, sumO, sumF count their carbon, oxygen and fluorine atoms; sumd sums their amounts weighted by f−(b/a)(c−o), for a species with c carbon, o oxygen, f fluorine atoms. phig is the free fluorine, wg the oxygen atoms outside these species.
-/

open Real

namespace AtomBalanceCeilingOnFreeFluorine

/-- With CO as the product, the oxygen limit on free fluorine per fluorocarbon molecule fed, 2yb/(a(1−y)), equals b at the mixture y = a/(2+a). -/
theorem oxygen_limit_per_fluorocarbon_at_peak_mixture (a b : ℝ) (ha : 0 < a) (hb : 0 < b) (hne : a * (1 - a / (2 + a)) ≠ 0) :
    2 * (a / (2 + a)) * b / (a * (1 - a / (2 + a))) = b := by
  field_simp
  ring

/-- For y > 0, the example yield 8y(1−y)³, which is the oxygen limit 8y for CF₄ with CO as the product times a chosen factor (1−y)³, has derivative 8(1−y)²(1−4y) with respect to y. -/
theorem deriv_example_yield_wrt_oxygen_fraction (y : ℝ) (hy : 0 < y) :
    deriv (fun y ↦ 8 * y * (1 - y) ^ 3) y = 8 * (1 - y) ^ 2 * (1 - 4 * y) := by
  have hder : HasDerivAt (fun y ↦ 8 * y * (1 - y) ^ 3) _ y :=
    ((hasDerivAt_id' _).const_mul 8).fun_mul (((hasDerivAt_id' _).const_sub 1).fun_pow 3)
  rw [hder.deriv]
  ring

/-- At a fixed mixture y, the oxygen limit 2yb/(mo·a) on free fluorine has derivative −2yb/(mo²·a) with respect to mo. -/
theorem deriv_oxygen_limit_wrt_oxygen_per_carbon (a b mo y : ℝ) (ha : 0 < a) (hb : 0 < b) (hmo : 0 < mo) (hy : 0 < y) :
    deriv (fun mo ↦ 2 * y * b / (mo * a)) mo = (-2) * y * b / (mo ^ 2 * a) := by
  have hder : HasDerivAt (fun mo ↦ 2 * y * b / (mo * a)) _ mo :=
    (hasDerivAt_const _ (2 * y * b)).fun_div ((hasDerivAt_id' _).mul_const a) (by positivity)
  rw [hder.deriv]
  field_simp
  ring

/-- The peak value 2b/(2+mo·a) of the ceiling has derivative −2ab/(2+mo·a)² with respect to mo. -/
theorem deriv_peak_ceiling_wrt_oxygen_per_carbon (a b mo : ℝ) (ha : 0 < a) (hb : 0 < b) (hmo : 0 < mo) :
    deriv (fun mo ↦ 2 * b / (2 + mo * a)) mo = (-2) * a * b / (2 + mo * a) ^ 2 := by
  have hder : HasDerivAt (fun mo ↦ 2 * b / (2 + mo * a)) _ mo :=
    (hasDerivAt_const _ (2 * b)).fun_div (((hasDerivAt_id' _).mul_const a).const_add 2) (by positivity)
  rw [hder.deriv]
  ring

/-- The O₂ mole fraction mo·a/(2+mo·a) at which the ceiling peaks has derivative 2a/(2+mo·a)² with respect to mo. -/
theorem deriv_peak_mixture_wrt_oxygen_per_carbon (a mo : ℝ) (ha : 0 < a) (hmo : 0 < mo) :
    deriv (fun mo ↦ mo * a / (2 + mo * a)) mo = 2 * a / (2 + mo * a) ^ 2 := by
  have hder : HasDerivAt (fun mo ↦ mo * a / (2 + mo * a)) _ mo :=
    ((hasDerivAt_id' _).mul_const a).fun_div (((hasDerivAt_id' _).mul_const a).const_add 2) (by positivity)
  rw [hder.deriv]
  ring

/-- When the target yield φₜ of free fluorine equals the peak value 2b/(2+mo·a), the lower end mo·a·φₜ/(2b) and the upper end 1 − φₜ/b of the window of O₂ mole fractions needed for that target coincide. -/
theorem mixture_window_ends_coincide_at_peak_yield (a b mo : ℝ) (ha : 0 < a) (hb : 0 < b) (hmo : 0 < mo) :
    mo * a * (2 * b / (2 + mo * a)) / (2 * b) = 1 - 2 * b / (2 + mo * a) / b := by
  field_simp
  ring

/-- When the eight carbon-bearing species leave in positive amounts and the carbon, fluorine and oxygen balances hold, the oxygen limit for CO as the product, 2·yg·b/a, minus the free fluorine equals (b/a)·wg + sumd. -/
theorem gap_between_oxygen_limit_and_free_fluorine (a b n0 n1 n2 n3 n4 n5 n6 n7 sumF sumC yg phig sumd sumO wg : ℝ) (ha : 0 < a)
    (hb : 0 < b) (hn0 : 0 < n0) (hn1 : 0 < n1) (hn2 : 0 < n2) (hn3 : 0 < n3) (hn4 : 0 < n4)
    (hn5 : 0 < n5) (hn6 : 0 < n6) (hn7 : 0 < n7)
    (esumF : sumF = b * n0 + 2 * n3 + 6 * n4 + 3 * n5 + 2 * n6 + n7)
    (esumC : sumC = a * n0 + n1 + n2 + n3 + 2 * n4 + n5 + n6 + n7) (eyg : yg = 1 - sumC / a)
    (ephig : phig = b * (1 - yg) - sumF)
    (esumd : sumd = b / a * n2 + 2 * n3 + (6 - 2 * b / a) * n4 + (3 - b / a) * n5 + (2 - b / a) * n6 + (1 - b / a) * n7)
    (esumO : sumO = n1 + 2 * n2 + n3) (ewg : wg = 2 * yg - sumO) :
    2 * yg * b / a - phig = b / a * wg + sumd := by
  subst ewg esumO esumd ephig eyg esumC esumF
  field_simp
  ring

/-- When the eight carbon-bearing species leave in positive amounts and the carbon, fluorine and oxygen balances hold, the peak ceiling for CO as the product, 2b/(2+a), minus the free fluorine equals (b·wg + 2·sumF + a·sumd)/(2+a). -/
theorem gap_between_peak_ceiling_and_free_fluorine (a b n0 n1 n2 n3 n4 n5 n6 n7 sumF sumC yg phig sumd sumO wg : ℝ) (ha : 0 < a)
    (hb : 0 < b) (hn0 : 0 < n0) (hn1 : 0 < n1) (hn2 : 0 < n2) (hn3 : 0 < n3) (hn4 : 0 < n4)
    (hn5 : 0 < n5) (hn6 : 0 < n6) (hn7 : 0 < n7)
    (esumF : sumF = b * n0 + 2 * n3 + 6 * n4 + 3 * n5 + 2 * n6 + n7)
    (esumC : sumC = a * n0 + n1 + n2 + n3 + 2 * n4 + n5 + n6 + n7) (eyg : yg = 1 - sumC / a)
    (ephig : phig = b * (1 - yg) - sumF)
    (esumd : sumd = b / a * n2 + 2 * n3 + (6 - 2 * b / a) * n4 + (3 - b / a) * n5 + (2 - b / a) * n6 + (1 - b / a) * n7)
    (esumO : sumO = n1 + 2 * n2 + n3) (ewg : wg = 2 * yg - sumO) :
    2 * b / (2 + a) - phig = (b * wg + 2 * sumF + a * sumd) / (2 + a) := by
  subst ewg esumO esumd ephig eyg esumC esumF
  field_simp
  ring

end AtomBalanceCeilingOnFreeFluorine
